import Mathlib

/-!
# Energy factors of misfit dislocations in a strained layer

A strained layer of thickness hq lies on a substrate; both are linear isotropic solids with shear modulus muq and Poisson ratio nq. Straight misfit dislocations in the interface have Burgers vector length bq, with misfit-relieving component bq·cl, screw component bq·cb (cl and cb are direction cosines) and squared normal component bq²(1 − cl² − cb²). A component bⱼ has energy factor Kⱼ = μⱼbⱼ²/(4π), where μⱼ is muq for the screw component and muq/(1 − nq) otherwise. The biaxial modulus is M = 2·muq·(1 + nq)/(1 − nq).

Parallel lines at spacing pq produce a displacement jump consisting of a ramp plus a sawtooth. The sawtooth's harmonic n has wavenumber k = 2πn/pq, amplitude a = bⱼ/(πn) and, before surface and core corrections, energy μⱼka²/8 per unit area. In the theorem on harmonics, muq and bq stand for μⱼ and bⱼ.
-/

open Real

namespace EnergyFactorsOfMisfitDislocationsIn

/-- The energy factors of the misfit-relieving, screw and normal components of the Burgers vector add up to K = muq·bq²(1 − nq·cb²)/(4π(1 − nq)). -/
theorem sum_of_component_energy_factors (muq bq nq cb cl : ℝ) (hmuq : 0 < muq) (hbq : 0 < bq) (hnq : 0 < nq) (hcb : 0 < cb)
    (hcl : 0 < cl) (hne : 4 * π * (1 - nq) ≠ 0) :
    muq * (bq * cl) ^ 2 / (4 * π * (1 - nq)) + muq * (bq * cb) ^ 2 / (4 * π) + muq * bq ^ 2 * (1 - cl ^ 2 - cb ^ 2) / (4 * π * (1 - nq)) = muq * bq ^ 2 * (1 - nq * cb ^ 2) / (4 * π * (1 - nq)) := by
  grind

/-- The total energy factor K divided by M·hq·bq·cl, which is the strain scale of the Matthews–Blakeslee force balance, equals bq(1 − nq·cb²)/(8π(1 + nq)·hq·cl). The shear modulus cancels. -/
theorem strain_scale_independent_of_shear_modulus (muq bq hq nq cb cl : ℝ) (hmuq : 0 < muq) (hbq : 0 < bq) (hhq : 0 < hq) (hnq : 0 < nq)
    (hcb : 0 < cb) (hcl : 0 < cl) (hne : 2 * muq * (1 + nq) / (1 - nq) * hq * bq * cl ≠ 0)
    (hne1 : 4 * π * (1 - nq) ≠ 0) (hne2 : 1 - nq ≠ 0) :
    muq * bq ^ 2 * (1 - nq * cb ^ 2) / (4 * π * (1 - nq)) / (2 * muq * (1 + nq) / (1 - nq) * hq * bq * cl) = bq * (1 - nq * cb ^ 2) / (8 * π * (1 + nq) * hq * cl) := by
  field_simp
  ring

/-- For one Burgers vector component, the energy per unit area μⱼka²/8 of sawtooth harmonic n, multiplied by the line spacing pq, equals μⱼbⱼ²/(4πn), that is, Kⱼ/n. -/
theorem harmonic_line_energy_eq_energy_factor_div_index (muq bq pq n : ℝ) (hmuq : 0 < muq) (hbq : 0 < bq) (hpq : 0 < pq) (hn : 0 < n) :
    pq * muq * (2 * π * n / pq) * (bq / (π * n)) ^ 2 / 8 = muq * bq ^ 2 / (4 * π * n) := by
  field_simp
  ring

end EnergyFactorsOfMisfitDislocationsIn
